import Mathlib

/-!
# Plane-strain stiffness and the bonded interface of two elastic solids

Two isotropic, linearly elastic solids in plane deformation are bonded along an interface, without body force or misfit strain. In each solid, with z = x + iy, an analytic function φ gives σ_xx + σ_yy = 4 Re φ′, and the displacement (u, v) obeys 2μ(u + iv) = (κ + 1)φ − F, where dF = i(t_x + i t_y) ds for the traction t along an arc with its normal to the right.

In the first theorem, m is the shear modulus μ and nu Poisson's ratio of one solid; κ = 3 − 4nu is the plane-strain value. In the second, g1, g2 are the shear moduli and k1, k2 the constants κ of solids 1 and 2; p1, p2 and f stand for φ₁, φ₂ and F at an interface point, taken as positive real numbers. Ds is the common denominator of the elastic mismatch parameters als (α) and bes (β).
-/

open Real

namespace PlaneStrainStiffnessAndTheBonded

/-- With κ = 3 − 4ν, the strain per unit tension (κ + 1)/(8μ) equals (1 − ν²)/E, where E = 2μ(1 + ν) is Young's modulus. -/
theorem plane_strain_uniaxial_compliance (m nu : ℝ) (hm : 0 < m) (hnu : 0 < nu) :
    (3 - 4 * nu + 1) / (8 * m) = (1 - nu ^ 2) / (2 * m * (1 + nu)) := by
  field_simp
  ring

/-- Multiplied by 2μ₁μ₂/Ds, the expression (κ₁ + 1)φ₁/μ₁ − (κ₂ + 1)φ₂/μ₂ − (1/μ₁ − 1/μ₂)F becomes (1 − α)φ₁ − (1 + α)φ₂ − (β − α)F. -/
theorem interface_relation_in_mismatch_parameters (g1 g2 k1 k2 p1 p2 f Ds als bes : ℝ) (hg1 : 0 < g1) (hg2 : 0 < g2) (hk1 : 0 < k1)
    (hk2 : 0 < k2) (hp1 : 0 < p1) (hp2 : 0 < p2) (hf : 0 < f)
    (eDs : Ds = g1 * (k2 + 1) + g2 * (k1 + 1))
    (eals : als = (g1 * (k2 + 1) - g2 * (k1 + 1)) / Ds)
    (ebes : bes = (g1 * (k2 - 1) - g2 * (k1 - 1)) / Ds) :
    2 * g1 * g2 / Ds * ((k1 + 1) / g1 * p1 - (k2 + 1) / g2 * p2 - (1 / g1 - 1 / g2) * f) = (1 - als) * p1 - (1 + als) * p2 - (bes - als) * f := by
  subst ebes eals eDs
  field_simp
  ring

end PlaneStrainStiffnessAndTheBonded
